import Mathlib

/-!
# Error sensitivities in a two-load calibration of a power splitter's cross-spectrum

A noise source feeds a matched, isolated two-way power splitter with an amplifier on each output. With independent amplifier noises and equalised channel phases, the real cross-spectrum of the outputs is C = m(Ts − Tr), where Ts is the source's noise temperature and Tr the isolation resistor's temperature. Two loads at temperatures ta and tb give readings ca and cb of C and calibrate this line. Its slope m is mf = (cb − ca)/(tb − ta). A further reading cx corresponds to the inferred input temperature T = ta + (cx − ca)/mf, and wf = (cx − ca)/(cb − ca) is the weight of tb in T. The theorems give partial derivatives for first-order error propagation, each with the other temperatures and readings held fixed. They assume positive temperatures and readings, ta ≠ tb and ca ≠ cb.
-/

open Real

namespace ErrorSensitivitiesInATwoLoad

/-- The derivative of the inferred input temperature with respect to the first load's temperature ta is 1 − wf. -/
theorem inferred_temperature_deriv_first_load_temperature (ta tb ca cb cx wf : ℝ) (hta : 0 < ta) (htb : 0 < tb) (hca : 0 < ca) (hcb : 0 < cb)
    (hcx : 0 < cx) (hne : cb - ca ≠ 0) (hne1 : (cb - ca) / (tb - ta) ≠ 0)
    (hne2 : tb - ta ≠ 0) (ewf : wf = (cx - ca) / (cb - ca)) :
    deriv (fun ta ↦ ta + (cx - ca) / ((cb - ca) / (tb - ta))) ta = 1 - wf := by
  subst ewf
  have hder : HasDerivAt (fun ta ↦ ta + (cx - ca) / ((cb - ca) / (tb - ta))) _ ta :=
    (hasDerivAt_id' _).fun_add ((hasDerivAt_const _ (cx - ca)).fun_div ((hasDerivAt_const _ (cb - ca)).fun_div ((hasDerivAt_id' _).const_sub tb) hne2) hne1)
  rw [hder.deriv]
  field_simp
  ring

/-- The derivative of the inferred input temperature with respect to the second load's temperature tb is the weight wf. -/
theorem inferred_temperature_deriv_second_load_temperature (ta tb ca cb cx wf : ℝ) (hta : 0 < ta) (htb : 0 < tb) (hca : 0 < ca) (hcb : 0 < cb)
    (hcx : 0 < cx) (hne : cb - ca ≠ 0) (hne1 : (cb - ca) / (tb - ta) ≠ 0)
    (hne2 : tb - ta ≠ 0) (ewf : wf = (cx - ca) / (cb - ca)) :
    deriv (fun tb ↦ ta + (cx - ca) / ((cb - ca) / (tb - ta))) tb = wf := by
  subst ewf
  have hder : HasDerivAt (fun tb ↦ ta + (cx - ca) / ((cb - ca) / (tb - ta))) _ tb :=
    ((hasDerivAt_const _ (cx - ca)).fun_div ((hasDerivAt_const _ (cb - ca)).fun_div ((hasDerivAt_id' _).sub_const ta) hne2) hne1).const_add ta
  rw [hder.deriv]
  field_simp
  ring

/-- The derivative of the inferred input temperature with respect to the first load's cross-spectrum reading ca is −(1 − wf)/mf. -/
theorem inferred_temperature_deriv_first_load_reading (ta tb ca cb cx mf wf : ℝ) (hta : 0 < ta) (htb : 0 < tb) (hca : 0 < ca) (hcb : 0 < cb)
    (hcx : 0 < cx) (hne : tb - ta ≠ 0) (hne1 : cb - ca ≠ 0)
    (hne2 : (cb - ca) / (tb - ta) ≠ 0) (hne3 : mf ≠ 0) (emf : mf = (cb - ca) / (tb - ta))
    (ewf : wf = (cx - ca) / (cb - ca)) :
    deriv (fun ca ↦ ta + (cx - ca) / ((cb - ca) / (tb - ta))) ca = (-(1 - wf)) / mf := by
  subst ewf emf
  have hder : HasDerivAt (fun ca ↦ ta + (cx - ca) / ((cb - ca) / (tb - ta))) _ ca :=
    (((hasDerivAt_id' _).const_sub cx).fun_div (((hasDerivAt_id' _).const_sub cb).div_const (tb - ta)) hne2).const_add ta
  rw [hder.deriv]
  field_simp
  ring

/-- The derivative of the inferred input temperature with respect to the second load's cross-spectrum reading cb is −wf/mf. -/
theorem inferred_temperature_deriv_second_load_reading (ta tb ca cb cx mf wf : ℝ) (hta : 0 < ta) (htb : 0 < tb) (hca : 0 < ca) (hcb : 0 < cb)
    (hcx : 0 < cx) (hne : tb - ta ≠ 0) (hne1 : cb - ca ≠ 0)
    (hne2 : (cb - ca) / (tb - ta) ≠ 0) (hne3 : mf ≠ 0) (emf : mf = (cb - ca) / (tb - ta))
    (ewf : wf = (cx - ca) / (cb - ca)) :
    deriv (fun cb ↦ ta + (cx - ca) / ((cb - ca) / (tb - ta))) cb = (-wf) / mf := by
  subst ewf emf
  have hder : HasDerivAt (fun cb ↦ ta + (cx - ca) / ((cb - ca) / (tb - ta))) _ cb :=
    ((hasDerivAt_const _ (cx - ca)).fun_div (((hasDerivAt_id' _).sub_const ca).div_const (tb - ta)) hne2).const_add ta
  rw [hder.deriv]
  field_simp
  ring

/-- The derivative of the calibration slope with respect to the first load's temperature ta, divided by the slope, is 1/(tb − ta). -/
theorem slope_relative_deriv_first_load_temperature (ta tb ca cb mf : ℝ) (hta : 0 < ta) (htb : 0 < tb) (hca : 0 < ca) (hcb : 0 < cb)
    (hne : tb - ta ≠ 0) (hne1 : mf ≠ 0) (emf : mf = (cb - ca) / (tb - ta)) :
    deriv (fun ta ↦ (cb - ca) / (tb - ta)) ta / mf = 1 / (tb - ta) := by
  subst emf
  have hder : HasDerivAt (fun ta ↦ (cb - ca) / (tb - ta)) _ ta :=
    (hasDerivAt_const _ (cb - ca)).fun_div ((hasDerivAt_id' _).const_sub tb) hne
  rw [hder.deriv]
  grind

/-- The derivative of the calibration slope with respect to the second load's cross-spectrum reading cb, divided by the slope, is 1/(mf·(tb − ta)). -/
theorem slope_relative_deriv_second_load_reading (ta tb ca cb mf : ℝ) (hta : 0 < ta) (htb : 0 < tb) (hca : 0 < ca) (hcb : 0 < cb)
    (hne : tb - ta ≠ 0) (hne1 : mf ≠ 0) (hne2 : mf * (tb - ta) ≠ 0)
    (emf : mf = (cb - ca) / (tb - ta)) :
    deriv (fun cb ↦ (cb - ca) / (tb - ta)) cb / mf = 1 / (mf * (tb - ta)) := by
  subst emf
  have hder : HasDerivAt (fun cb ↦ (cb - ca) / (tb - ta)) _ cb :=
    ((hasDerivAt_id' _).sub_const ca).div_const (tb - ta)
  rw [hder.deriv]
  field_simp

end ErrorSensitivitiesInATwoLoad
